import Mathlib

/-!
# Retarded dipole–dipole attraction of two atoms: polarizability and field identities

Two identical, isotropic ground-state atoms at separation d interact through their fluctuating dipoles (atomic units). At imaginary frequency iw, with y = w², each has polarizability α = Σ fₖtₖ/(1 + y·tₖ), where fₖ are oscillator strengths and tₖ inverse squared excitation energies.

The first two theorems take a spectrum of two lines, with tₖ = t1, t2. In the first, a1 and a2 are the weights fₖtₖ, tb is the weighted mean of t1 and t2, and (a1 + a2)/(1 + y·tb) is the lowest Padé approximant. In the second, a1 and a2 stand for the strengths fₖ themselves, whose sum is the electron number N.

The retarded dipole field tensor is (∇∇ − kap²·1) applied to phi = exp(−kap·d)/d, with kap = w/c and c the speed of light. The variable x = w·d/c is the light transit time in units of 1/w.
-/

open Real

namespace RetardedDipoleDipoleAttractionOfTwo

/-- For two lines with positive weights a1, a2 and y > 0, the polarizability minus its lowest Padé approximant equals y²/(1 + y·tb)² times the sum over both lines of aₖ(tₖ − tb)²/(1 + y·tₖ). -/
theorem two_line_polarizability_minus_lowest_pade (y a1 a2 t1 t2 tb : ℝ) (hy : 0 < y) (ha1 : 0 < a1) (ha2 : 0 < a2) (ht1 : 0 < t1)
    (ht2 : 0 < t2) (etb : tb = (a1 * t1 + a2 * t2) / (a1 + a2)) :
    a1 / (1 + y * t1) + a2 / (1 + y * t2) - (a1 + a2) / (1 + y * tb) = y ^ 2 / (1 + y * tb) ^ 2 * (a1 * (t1 - tb) ^ 2 / (1 + y * t1) + a2 * (t2 - tb) ^ 2 / (1 + y * t2)) := by
  subst etb
  field_simp
  ring

/-- For two lines with positive oscillator strengths a1, a2 and y > 0, the total strength minus y times the polarizability equals a1/(1 + y·t1) + a2/(1 + y·t2). -/
theorem two_line_total_strength_minus_y_polarizability (y a1 a2 t1 t2 : ℝ) (hy : 0 < y) (ha1 : 0 < a1) (ha2 : 0 < a2) (ht1 : 0 < t1)
    (ht2 : 0 < t2) :
    a1 + a2 - y * (a1 * t1 / (1 + y * t1) + a2 * t2 / (1 + y * t2)) = a1 / (1 + y * t1) + a2 / (1 + y * t2) := by
  field_simp
  ring

/-- For positive d and kap, the component of the dipole field tensor across the interatomic axis, (1/d)·∂phi/∂d − kap²·phi, equals −(1 + kap·d + kap²·d²)·exp(−kap·d)/d³. -/
theorem transverse_retarded_dipole_field (d kap phi : ℝ) (hd : 0 < d) (hkap : 0 < kap) (ephi : phi = exp ((-kap) * d) / d) :
    deriv (fun d ↦ exp ((-kap) * d) / d) d / d - kap ^ 2 * phi = (-(1 + kap * d + kap ^ 2 * d ^ 2)) * exp ((-kap) * d) / d ^ 3 := by
  subst ephi
  have hder : HasDerivAt (fun d ↦ exp ((-kap) * d) / d) _ d :=
    ((hasDerivAt_id' _).const_mul (-kap)).exp.fun_div (hasDerivAt_id' _) (by positivity)
  rw [hder.deriv]
  field_simp
  ring

/-- For a positive scaled transit time x, the derivative of (exp(−2x) − 1)/x with respect to x is [1 − (1 + 2x)·exp(−2x)]/x². -/
theorem deriv_exp_neg_two_x_sub_one_div_x (x : ℝ) (hx : 0 < x) :
    deriv (fun x ↦ (exp ((-2) * x) - 1) / x) x = (1 - (1 + 2 * x) * exp ((-2) * x)) / x ^ 2 := by
  have hder : HasDerivAt (fun x ↦ (exp ((-2) * x) - 1) / x) _ x :=
    (((hasDerivAt_id' _).const_mul (-2)).exp.sub_const 1).fun_div (hasDerivAt_id' _) (by positivity)
  rw [hder.deriv]
  ring

end RetardedDipoleDipoleAttractionOfTwo
